import Mathlib

/-!
# The shared proton in a two-state model of H₅O₂⁺: barrier, stiffness and distance dependence of the coupling

In a model H₅O₂⁺ ion, a proton moves between oxygens clamped a distance Rv apart. Two diabatic states |1⟩, |2⟩, harmonic O–H bonds with force constant ks and length rz, have minima at ∓a, where a = Rv/2 − rz. Their off-diagonal coupling is −Δ, assuming Δ = D·exp(−bs·Rv) with prefactor D and decay constant bs. The proton moves on the lower electronic energy: the energy of sin(θ/2)|1⟩ + cos(θ/2)|2⟩ minimised over θ. The reduced coupling Δ/(ks·a²) is written g for the double well (g < 1), gg for the single well (gg ≥ 1), and gR when Rv varies. u and ph are the deviations of the proton position and of θ from the right-hand or single minimum. The quadratic forms in u and ph are the second-order energy above that minimum, divided by ks/2.
-/

open Real

namespace TheSharedProtonInATwo

/-- With Δ = g·ks·a², the expression (ks·a² − Δ)²/(2·ks·a²) for the proton-transfer barrier equals ks·a²·(1 − g)²/2. -/
theorem barrier_expression_in_reduced_coupling (ks a g : ℝ) (hks : 0 < ks) (ha : 0 < a) (hg : 0 < g) :
    (ks * a ^ 2 - g * ks * a ^ 2) ^ 2 / (2 * ks * a ^ 2) = ks * a ^ 2 * (1 - g) ^ 2 / 2 := by
  field_simp

/-- Completing the square in the angle deviation ph turns the quadratic form at the right-hand minimum of the double well into (a·ph + g·u)² plus the term (1 − g²)·u², which depends on the proton displacement but not on ph. -/
theorem double_well_quadratic_form_completed_square (u ph a g : ℝ) (ha : 0 < a) (hg : 0 < g) :
    (u + g * a * ph) ^ 2 + (1 - g ^ 2) * a ^ 2 * ph ^ 2 = (a * ph + g * u) ^ 2 + (1 - g ^ 2) * u ^ 2 := by
  ring

/-- Completing the square in the angle deviation ph turns the quadratic form at the centre of the single well into gg·(a·ph + u/gg)² plus the term (1 − 1/gg)·u², which depends on the proton displacement but not on ph. -/
theorem single_well_quadratic_form_completed_square (u ph a gg : ℝ) (ha : 0 < a) (hgg : 0 < gg) :
    (u + a * ph) ^ 2 + (gg - 1) * a ^ 2 * ph ^ 2 = gg * (a * ph + u / gg) ^ 2 + (1 - 1 / gg) * u ^ 2 := by
  field_simp
  ring

/-- For the exponentially decaying coupling, the derivative of the reduced coupling gR with respect to the O–O distance Rv, divided by gR, equals −bs − 1/(Rv/2 − rz), provided Rv/2 ≠ rz. -/
theorem log_derivative_of_reduced_coupling_in_oxygen_distance (ks D bs rz Rv gR : ℝ) (hks : 0 < ks) (hD : 0 < D) (hbs : 0 < bs) (hrz : 0 < rz)
    (hRv : 0 < Rv) (hne : ks * (Rv / 2 - rz) ^ 2 ≠ 0) (hne1 : gR ≠ 0)
    (hne2 : Rv / 2 - rz ≠ 0) (egR : gR = D * exp ((-bs) * Rv) / (ks * (Rv / 2 - rz) ^ 2)) :
    deriv (fun Rv ↦ D * exp ((-bs) * Rv) / (ks * (Rv / 2 - rz) ^ 2)) Rv / gR = (-bs) - 1 / (Rv / 2 - rz) := by
  subst egR
  have hder : HasDerivAt (fun Rv ↦ D * exp ((-bs) * Rv) / (ks * (Rv / 2 - rz) ^ 2)) _ Rv :=
    (((hasDerivAt_id' _).const_mul (-bs)).exp.const_mul D).fun_div (((((hasDerivAt_id' _).div_const 2).sub_const rz).fun_pow 2).const_mul ks) hne
  rw [hder.deriv]
  grind

end TheSharedProtonInATwo
